import Mathlib

/-!
# Coefficients of the sine-basis truncation error at a potential step

A particle between hard walls has a potential that steps at an interior point x₀. A level with normalised eigenfunction ψ is computed in the lowest N sine functions, of wave numbers kₙ = nπ/Lq. Here mq is the mass, Lq the box length, Dq the step height and hq the reduced Planck constant ħ. The symbol pq is ψ(x₀) in the first theorem and the slope ψ′(x₀) in the second. All five are assumed positive.

Taken as given: the leading error is the kinetic energy of the discarded components n > N. Each contributes, to leading order, hq²/(mq·Lq) times J²cos²(kₙx₀)/kₙ⁴, or, if ψ(x₀) = 0, times K²sin²(kₙx₀)/kₙ⁶. Here J = 2·mq·Dq·ψ(x₀)/hq² and K = 2·mq·Dq·ψ′(x₀)/hq² are the jumps of ψ″ and ψ‴. Over n > N, cos²(kₙx₀)/n⁴ and sin²(kₙx₀)/n⁶ sum to leading order to 1/(6N³) and 1/(10N⁵). The theorems simplify the resulting coefficients.
-/

open Real

namespace CoefficientsOfTheSineBasisTruncation

/-- With J = 2·mq·Dq·pq/hq² the jump of ψ″ and pq = ψ(x₀), the coefficient of N⁻³, hq²/(mq·Lq) · J² · (Lq/π)⁴/6, equals 2·mq·Dq²·pq²·Lq³/(3π⁴·hq²). -/
theorem inverse_cube_error_coefficient_in_terms_of_step_height (mq Lq Dq pq hq : ℝ) (hmq : 0 < mq) (hLq : 0 < Lq) (hDq : 0 < Dq) (hpq : 0 < pq)
    (hhq : 0 < hq) :
    hq ^ 2 / (mq * Lq) * (2 * mq * Dq * pq / hq ^ 2) ^ 2 * (Lq / π) ^ 4 / 6 = 2 * mq * Dq ^ 2 * pq ^ 2 * Lq ^ 3 / (3 * π ^ 4 * hq ^ 2) := by
  field_simp
  ring

/-- With K = 2·mq·Dq·pq/hq² the jump of ψ‴ and pq = ψ′(x₀), the coefficient of N⁻⁵ for a node at the step, hq²/(mq·Lq) · K² · (Lq/π)⁶/10, equals 2·mq·Dq²·pq²·Lq⁵/(5π⁶·hq²). -/
theorem inverse_fifth_power_error_coefficient_for_node_at_step (mq Lq Dq pq hq : ℝ) (hmq : 0 < mq) (hLq : 0 < Lq) (hDq : 0 < Dq) (hpq : 0 < pq)
    (hhq : 0 < hq) :
    hq ^ 2 / (mq * Lq) * (2 * mq * Dq * pq / hq ^ 2) ^ 2 * (Lq / π) ^ 6 / 10 = 2 * mq * Dq ^ 2 * pq ^ 2 * Lq ^ 5 / (5 * π ^ 6 * hq ^ 2) := by
  field_simp
  ring

end CoefficientsOfTheSineBasisTruncation
